import Mathlib

/-!
# Algebraic identities for the Grote–Hynes equation with an oscillator bath

A classical reaction coordinate crosses a parabolic barrier and couples bilinearly to harmonic oscillators. The barrier frequency wb refers to the relaxed bath; all frequencies are angular. With g(s) the Laplace transform of the friction kernel γ(t) per unit mass, the Grote–Hynes frequency is the positive root of D(s) = s² + s·g(s) − wb². Here s and u are positive values of the Laplace variable.

A bath oscillator of frequency w contributes s²/(s² + w²), times its weight in the kernel, to s·g(s). For a single oscillator of frequency wz, the weight is kz = γ(0), a squared frequency. Undamped, it gives γ(t) = kz·cos(wz·t) and s·g(s) = kz·s²/(s² + wz²). With a drag of −G times its velocity, it gives g(s) = kz·(s + G)/(s² + G·s + wz²) and the static friction g(0) = kz·G/wz². These expressions are taken as given.
-/

open Real

namespace AlgebraicIdentitiesForTheGroteHynes

/-- Per unit weight, the contribution of a bath oscillator of frequency w to u·g(u), minus its contribution to s·g(s), equals (u² − s²)·w²/((s² + w²)(u² + w²)). -/
theorem oscillator_contribution_difference (s u w : ℝ) (hs : 0 < s) (hu : 0 < u) (hw : 0 < w) :
    u ^ 2 / (u ^ 2 + w ^ 2) - s ^ 2 / (s ^ 2 + w ^ 2) = (u ^ 2 - s ^ 2) * w ^ 2 / ((s ^ 2 + w ^ 2) * (u ^ 2 + w ^ 2)) := by
  field_simp
  ring

/-- For a single undamped bath oscillator, the Grote–Hynes function D(s) multiplied by s² + wz² equals s⁴ + (wz² + kz − wb²)·s² − wb²·wz², a quadratic in s². -/
theorem undamped_oscillator_grote_hynes_quartic (s wz wb kz : ℝ) (hs : 0 < s) (hwz : 0 < wz) (hwb : 0 < wb) (hkz : 0 < kz) :
    (s ^ 2 + kz * s ^ 2 / (s ^ 2 + wz ^ 2) - wb ^ 2) * (s ^ 2 + wz ^ 2) = s ^ 4 + (wz ^ 2 + kz - wb ^ 2) * s ^ 2 - wb ^ 2 * wz ^ 2 := by
  field_simp
  ring

/-- For a single damped bath oscillator, the transformed friction minus the static friction, g(s) − g(0), equals kz·s·(wz² − G·(G + s))/(wz²·(s² + G·s + wz²)). -/
theorem damped_oscillator_friction_minus_static_friction (s wz kz G : ℝ) (hs : 0 < s) (hwz : 0 < wz) (hkz : 0 < kz) (hG : 0 < G) :
    kz * (s + G) / (s ^ 2 + G * s + wz ^ 2) - kz * G / wz ^ 2 = kz * s * (wz ^ 2 - G * (G + s)) / (wz ^ 2 * (s ^ 2 + G * s + wz ^ 2)) := by
  field_simp
  ring

end AlgebraicIdentitiesForTheGroteHynes
